import Mathlib

/-!
# Wavelength coefficient of the ordinary Walsh–Platzman wave in a Fermi liquid

A wave of wavenumber q crosses a collisionless, isotropic Fermi liquid perpendicular to a static magnetic field, with its electric field along that field. The Landau parameters Fₗˢ vanish for l ≥ 3. Let w = ω/ω_c and X = qR_c, with ω_c the cyclotron frequency and R_c the cyclotron radius. The variable u is a₂ = 1 + F₂ˢ/5.

For small X and 0 < u < 2, the linearised Landau–Silin equation couples the Fermi-surface harmonic (l,m) = (2,1) to (1,0), (3,0) and (3,2). At zero conductivity the (1,0) amplitude vanishes. Eliminating (3,0) and (3,2) contributes 3uX²/(70w) and uX²/(7(w − 2)), respectively, to w − u. Setting w = u in these terms gives w = u − CX² to order X². The theorems are algebraic identities for the coefficient C.
-/

open Real

namespace WavelengthCoefficientOfTheOrdinaryWalsh

/-- For u > 0 and u ≠ 2, the contributions of the harmonics (3,0) and (3,2) to C, taken at w = u, add up to −u[3/(70u) + 1/(7(u − 2))] = (13u − 6)/(70(2 − u)). -/
theorem l3_harmonic_contributions_sum_to_dispersion_coefficient (u : ℝ) (hu : 0 < u) (hne : 7 * (u - 2) ≠ 0) (hne1 : 70 * (2 - u) ≠ 0) :
    (-u) * (3 / (70 * u) + 1 / (7 * (u - 2))) = (13 * u - 6) / (70 * (2 - u)) := by
  grind

/-- For u > 0 and u ≠ 2, the coefficient C = u/(7(2 − u)) − 3/70 equals (13u − 6)/(70(2 − u)). -/
theorem dispersion_coefficient_as_single_fraction (u : ℝ) (hu : 0 < u) (hne : 7 * (2 - u) ≠ 0) (hne1 : 70 * (2 - u) ≠ 0) :
    u / (7 * (2 - u)) - 3 / 70 = (13 * u - 6) / (70 * (2 - u)) := by
  grind

end WavelengthCoefficientOfTheOrdinaryWalsh
